import Mathlib

/-!
# Salpeter structure factor of a plasma at equal temperatures

The free electrons of a uniform, classical plasma scatter laser light. Summed over frequency, the power scattered in a given direction is that from uncorrelated electrons times the structure factor S. In the random-phase approximation, with ions so slow that the electrons reach equilibrium around them, S is the sum of an electron term, 1/(1 + a²), and an ion term. Here the electrons and ions have equal temperatures, so the temperature ratio in the ion term is 1.

Z is the charge number of the ions, and a = 1/(kλ), where k is the length of the scattering vector (scattered minus incident wave vector) and λ is the Debye length of the electrons alone. The variable x stands for a².
-/

open Real

namespace SalpeterStructureFactorOfAPlasma

/-- At equal electron and ion temperatures, the electron and ion terms of the structure factor add up to (1 + Za²)/(1 + (1 + Z)a²). -/
theorem structure_factor_at_equal_temperatures (a Z : ℝ) (ha : 0 < a) (hZ : 0 < Z) :
    1 / (1 + a ^ 2) + Z * a ^ 4 / ((1 + a ^ 2) * (1 + a ^ 2 * (1 + Z * 1))) = (1 + Z * a ^ 2) / (1 + (1 + Z) * a ^ 2) := by
  field_simp
  ring

/-- The derivative of the equal-temperature structure factor with respect to x = a² is −1/(1 + (1 + Z)x)². -/
theorem deriv_structure_factor_at_equal_temperatures (Z x : ℝ) (hZ : 0 < Z) (hx : 0 < x) :
    deriv (fun x ↦ (1 + Z * x) / (1 + (1 + Z) * x)) x = (-1) / (1 + (1 + Z) * x) ^ 2 := by
  have hder : HasDerivAt (fun x ↦ (1 + Z * x) / (1 + (1 + Z) * x)) _ x :=
    (((hasDerivAt_id' _).const_mul Z).const_add 1).fun_div (((hasDerivAt_id' _).const_mul (1 + Z)).const_add 1) (by positivity)
  rw [hder.deriv]
  ring

end SalpeterStructureFactorOfAPlasma
